import Mathlib

/-!
# Hirshfeld stockholder atoms: derivatives for the minimum of the Kullback–Leibler distance

The positive electron density ρ of a crystal is split into non-negative atomic densities that add up to ρ at every point. Each nucleus is assigned a positive, spherical free-atom density. Hirshfeld's stockholder partition gives each atom the same fraction of ρ that it contributes to the sum of the free-atom densities. It minimises the summed Kullback–Leibler distance from the free atoms, with the atomic populations left free. The theorems are two calculus steps of this minimisation, which is done point by point.

At a fixed point, p1 is the density that a partition assigns to one atom, and a1 is that atom's free-atom density, so the atom contributes p1·log(p1/a1) to the integrand of the distance. The symbol tau is the ratio of the assigned density to the atom's stockholder density, and log is the natural logarithm.
-/

open Real

namespace HirshfeldStockholderAtomsDerivativesForThe

/-- For positive atomic density p1 and fixed positive free-atom density a1, the derivative of the Kullback–Leibler term p1·log(p1/a1) with respect to p1 is log(p1/a1) + 1. -/
theorem deriv_kullback_leibler_term_wrt_atomic_density (p1 a1 : ℝ) (hp1 : 0 < p1) (ha1 : 0 < a1) :
    deriv (fun p1 ↦ p1 * log (p1 / a1)) p1 = log (p1 / a1) + 1 := by
  have hder : HasDerivAt (fun p1 ↦ p1 * log (p1 / a1)) _ p1 :=
    (hasDerivAt_id' _).fun_mul (((hasDerivAt_id' _).div_const a1).log (by positivity))
  rw [hder.deriv]
  field_simp

/-- For a positive ratio tau of an atom's assigned density to its stockholder density, the derivative of tau·log(tau) − tau + 1 with respect to tau is log(tau). -/
theorem deriv_stockholder_ratio_term_eq_log (tau : ℝ) (htau : 0 < tau) :
    deriv (fun tau ↦ tau * log tau - tau + 1) tau = log tau := by
  have hder : HasDerivAt (fun tau ↦ tau * log tau - tau + 1) _ tau :=
    (((hasDerivAt_id' _).fun_mul ((hasDerivAt_id' _).log (by positivity))).fun_sub (hasDerivAt_id' _)).add_const 1
  rw [hder.deriv]
  field_simp
  ring

end HirshfeldStockholderAtomsDerivativesForThe
